import Mathlib

/-!
# Trapping of threading dislocations by the walls of a trench

A crystal fills a trench of width W with vertical walls to height h. Straight threading dislocations (threads) of fixed inclination θ to the floor and azimuth ψ from the width direction start uniformly on the floor and end on meeting a wall.

In the first theorem, x is the height above the floor and p = W tan θ/|cos ψ| is the height for complete trapping in an infinitely long trench. A share 1 − x/p of the threads reaches a height x < p within the trench.

In the second theorem, end walls a distance L apart also trap. Here x = h cot θ |cos ψ|/W and p = h cot θ |sin ψ|/L, when at most 1, are the fractions trapped by the sidewalls alone and the end walls alone. The origin's two coordinates are independent, so a share (1 − x)(1 − p) escapes.
-/

open Real

namespace TrappingOfThreadingDislocationsByThe

/-- At a height x below the complete-trapping height p, the fractional loss of surviving threads per unit height, that is, minus the x-derivative of the share 1 − x/p divided by that share, equals 1/(p − x). -/
theorem fractional_loss_of_surviving_threads_per_unit_height (x p : ℝ) (hx : 0 < x) (hp : 0 < p) (hne : 1 - x / p ≠ 0) (hne1 : p - x ≠ 0) :
    (-deriv (fun x ↦ 1 - x / p) x) / (1 - x / p) = 1 / (p - x) := by
  have hder : HasDerivAt (fun x ↦ 1 - x / p) _ x :=
    ((hasDerivAt_id' _).div_const p).const_sub 1
  rw [hder.deriv]
  field_simp

/-- The fraction 1 − (1 − x)(1 − p) trapped by sidewalls and end walls together equals the sidewall fraction x plus the end-wall fraction p times the share 1 − x that misses the sidewalls. -/
theorem trapped_fraction_with_end_walls_eq_sidewall_fraction_add_correction (x p : ℝ) (hx : 0 < x) (hp : 0 < p) :
    1 - (1 - x) * (1 - p) = x + p * (1 - x) := by
  ring

end TrappingOfThreadingDislocationsByThe
